import Mathlib

/-!
# Two-level verify with bit-line slowdown in flash programming: threshold variance and span

Flash cells are programmed by pulses rising in equal voltage steps d, with cell offsets uniform modulo d and noise-free readings. A cell stops on reaching the target; once read within a window below the target, it receives a bit-line bias until it stops. The window width is u·d and the threshold shift removed by the bias is b·d, with u and b between 0 and 1 in the model. The mean and mean square of the final thresholds, measured from the target in units of d, are taken as given. The pair (x, y) is a direction in the (u, b) plane, and t is the parameter along it. Each programmed level has full width d with a single verify and d/2 at u = b = 1/2. Four-bit storage uses 15 programmed levels separated by 14 gaps, each of voltage g.
-/

open Real

namespace TwoLevelVerifyWithBitLine

/-- The mean square 1/3 − ub(2 − u − b) and the mean 1/2 − ub, which apply for u + b ≤ 1 where no cell needs an extra pulse, give the variance 1/12 − u(1 − u)b(1 − b) in units of d². -/
theorem threshold_variance_without_extra_pulse (u b : ℝ) (hu : 0 < u) (hb : 0 < b) :
    1 / 3 - u * b * (2 - u - b) - (1 / 2 - u * b) ^ 2 = 1 / 12 - u * (1 - u) * b * (1 - b) := by
  ring

/-- The mean square 1/3 − (1 − u)(1 − b)(2 − u − b) and the mean 1/2 − (1 − u)(1 − b), which apply for u + b > 1, give the variance 1/12 − u(1 − u)b(1 − b) + 2(1 − u)(1 − b)(u + b − 1) in units of d². Here u + b − 1 is the fraction of cells that take one extra pulse. -/
theorem threshold_variance_with_extra_pulse (u b : ℝ) (hu : 0 < u) (hb : 0 < b) :
    1 / 3 - (1 - u) * (1 - b) * (2 - u - b) - (1 / 2 - (1 - u) * (1 - b)) ^ 2 = 1 / 12 - u * (1 - u) * b * (1 - b) + 2 * (1 - u) * (1 - b) * (u + b - 1) := by
  ring

/-- The polynomial 1/12 − u(1 − u)b(1 − b), which gives the variance for u + b ≤ 1, has zero derivative with respect to t at t = 0 along every line u = 1/2 + tx, b = 1/2 + ty. -/
theorem no_extra_pulse_variance_formula_stationary_at_half_step (x y : ℝ) :
    deriv (fun t ↦ 1 / 12 - (1 / 2 + t * x) * (1 - (1 / 2 + t * x)) * (1 / 2 + t * y) * (1 - (1 / 2 + t * y))) 0 = 0 := by
  have hder : HasDerivAt (fun t ↦ 1 / 12 - (1 / 2 + t * x) * (1 - (1 / 2 + t * x)) * (1 / 2 + t * y) * (1 - (1 / 2 + t * y))) _ 0 :=
    ((((((hasDerivAt_id' _).mul_const x).const_add (1 / 2)).fun_mul ((((hasDerivAt_id' _).mul_const x).const_add (1 / 2)).const_sub 1)).fun_mul (((hasDerivAt_id' _).mul_const y).const_add (1 / 2))).fun_mul ((((hasDerivAt_id' _).mul_const y).const_add (1 / 2)).const_sub 1)).const_sub (1 / 12)
  rw [hder.deriv]
  ring

/-- Halving the width of each of the 15 programmed levels from d to d/2 at fixed gap g reduces their total span 15d + 14g by the fraction 1/(2(1 + ρ)), where ρ = 14g/(15d). -/
theorem fraction_of_span_saved_by_halving_level_width (g d : ℝ) (hg : 0 < g) (hd : 0 < d) :
    1 - (15 * d / 2 + 14 * g) / (15 * d + 14 * g) = 1 / (2 * (1 + 14 * g / (15 * d))) := by
  field_simp
  ring

end TwoLevelVerifyWithBitLine
